import Mathlib

/-!
# Algebraic steps in energy bounds for one- and two-electron ions

Nonrelativistic electrons move around a fixed point nucleus of charge Z, in atomic units; r is the distance from the nucleus. Lower energy bounds follow from integrating |∇ψ+f r̂ψ|² by parts, with wave function ψ, radial unit vector r̂ and f = a/r+b for constants a, b. One result is Hardy's inequality: the mean kinetic energy is at least ⟨1/(8r²)⟩.

Upper bounds for two-electron ions such as H⁻ and Li⁺ use normalised orbitals φ_p ∝ exp(−pr) and φ_q ∝ exp(−qr). J is the Coulomb repulsion between the clouds φ_p² and φ_q². The singlet with spatial part φ_p(r₁)φ_q(r₂)+φ_q(r₁)φ_p(r₂) has the trial energy (A+S²B)/(1+S²), where c = (p+q)/2, S = (√(pq))³/c³ is the orbital overlap, A = (p²+q²)/2−Z(p+q)+J and B = pq−2Zc+5c/8.

The integrals are taken as given, and r, a, b, Z, p, q are positive.
-/

open Real

namespace AlgebraicStepsInEnergyBoundsFor

/-- For f = a/r + b with positive a, b and r, the coefficient f² − df/dr − 2f/r of the probability density equals −a(1 − a)/r² − 2b(1 − a)/r + b². -/
theorem density_coefficient_after_integration_by_parts (r a b f : ℝ) (hr : 0 < r) (ha : 0 < a) (hb : 0 < b) (ef : f = a / r + b) :
    f ^ 2 - deriv (fun r ↦ a / r + b) r - 2 * f / r = (-a) * (1 - a) / r ^ 2 - 2 * b * (1 - a) / r + b ^ 2 := by
  subst ef
  have hder : HasDerivAt (fun r ↦ a / r + b) _ r :=
    ((hasDerivAt_const _ a).fun_div (hasDerivAt_id' _) (by positivity)).add_const b
  rw [hder.deriv]
  ring

/-- The Hardy term 1/(8r²) plus the Coulomb potential −Z/r equals the square (1/r − 4Z)²/8 plus the constant −2Z². -/
theorem hardy_term_plus_coulomb_potential_completed_square (r Z : ℝ) (hr : 0 < r) (hZ : 0 < Z) :
    1 / (8 * r ^ 2) - Z / r = (1 / r - 4 * Z) ^ 2 / 8 - 2 * Z ^ 2 := by
  ring

/-- The repulsion J = pq(p² + 3pq + q²)/(p + q)³ between two exponential clouds can also be written as p − p³/(p + q)² − p³q/(p + q)³. -/
theorem repulsion_of_exponential_clouds_expanded_form (p q J : ℝ) (hp : 0 < p) (hq : 0 < q)
    (eJ : J = p * q * (p ^ 2 + 3 * p * q + q ^ 2) / (p + q) ^ 3) :
    J = p - p ^ 3 / (p + q) ^ 2 - p ^ 3 * q / (p + q) ^ 3 := by
  subst eJ
  field_simp
  ring

/-- The trial energy p² − 2Zp + 5p/8 of two electrons with the same exponent p equals the square (p − Z + 5/16)² plus the term −(Z − 5/16)², which does not depend on p. -/
theorem one_exponent_trial_energy_completed_square (p Z : ℝ) (hp : 0 < p) (hZ : 0 < Z) :
    p ^ 2 - 2 * Z * p + 5 * p / 8 = (p - Z + 5 / 16) ^ 2 - (Z - 5 / 16) ^ 2 := by
  ring

/-- At q = p, the two-exponent trial energy (A + S²B)/(1 + S²) reduces to the one-exponent trial energy p² − 2Zp + 5p/8. -/
theorem two_exponent_trial_energy_at_equal_exponents (p Z : ℝ) (hp : 0 < p) (hZ : 0 < Z) :
    ((p ^ 2 + p ^ 2) / 2 - Z * (p + p) + p * p * (p ^ 2 + 3 * p * p + p ^ 2) / (p + p) ^ 3 + ((√(p * p)) ^ 3 / ((p + p) / 2) ^ 3) ^ 2 * (p * p - 2 * Z * ((p + p) / 2) + 5 * ((p + p) / 2) / 8)) / (1 + ((√(p * p)) ^ 3 / ((p + p) / 2) ^ 3) ^ 2) = p ^ 2 - 2 * Z * p + 5 * p / 8 := by
  field_simp
  ring

end AlgebraicStepsInEnergyBoundsFor
